import Mathlib

/-!
# Particle–hole spectrum and correlation-energy prefactors of the electron gas

The setting is the three-dimensional, spin-unpolarised electron gas in Hartree atomic units. Here kf is the Fermi wave number, n = kf³/(3π²) the density, x = q/kf the scaled momentum transfer, v = 4π/(x·kf)² the Coulomb interaction, and s = ω/(q·kf) the scaled excitation energy.

The density of particle–hole excitations is S = σ·kf/(2π²), where σ = ([1−(s−x/2)²]₊ − [1−(s+x/2)²]₊)/(2x) and [a]₊ = max(a,0). The brackets are areas of discs of occupied states, in units of π·kf².

Per electron, the direct second-order energy is −1/(2n) ∫d³q/(2π)³ v² ∫∫dω dω′ S(q,ω)S(q,ω′)/(ω+ω′). The ring term of order m is (−1)^(m+1)/(m·n) ∫d³q/(2π)³ ∫dν/(2π) (vΠ)^m, with imaginary frequency ν = u·q·kf, polarisation Π = R·kf/π², and dimensionless Lindhard function R.

These integrals are taken as given. The theorems are algebraic steps in passing to dimensionless variables.
-/

open Real

namespace ParticleHoleSpectrumAndCorrelationEnergy

/-- The spin and phase-space factor 2/(2π)³, the factor 1/q from the energy delta function and the disc area π·kf² multiply to kf/(2π²) times 1/(2x), the prefactor of the difference of brackets in S. -/
theorem particle_hole_density_prefactor (x kf : ℝ) (hx : 0 < x) (hkf : 0 < kf) :
    2 / (2 * π) ^ 3 / (x * kf) * π * kf ^ 2 = kf / (2 * π ^ 2) / (2 * x) := by
  field_simp

/-- The expression for the scaled particle–hole spectrum σ, with neither bracket truncated at zero, equals the scaled excitation energy s. -/
theorem untruncated_spectrum_eq_scaled_energy (x s : ℝ) (hx : 0 < x) (hs : 0 < s) :
    (1 - (s - x / 2) ^ 2 - (1 - (s + x / 2) ^ 2)) / (2 * x) = s := by
  field_simp
  ring

/-- In the direct second-order energy, the product of 1/(2n), the radial measure kf³x²/(2π²), the squared interaction v², the squared prefactor kf/(2π²) of S and the frequency scale x·kf² equals 3/(π²x), independent of kf. -/
theorem second_order_prefactor_independent_of_fermi_wave_number (x kf : ℝ) (hx : 0 < x) (hkf : 0 < kf) :
    1 / (2 * kf ^ 3 / (3 * π ^ 2)) * kf ^ 3 * x ^ 2 / (2 * π ^ 2) * (4 * π / (x * kf) ^ 2) ^ 2 * (kf / (2 * π ^ 2)) ^ 2 * x * kf ^ 2 = 3 / (π ^ 2 * x) := by
  field_simp
  ring

/-- The Coulomb interaction v times the prefactor kf/π² of the polarisation equals λ/x², where λ = 4/(π·kf). -/
theorem ring_expansion_parameter_prefactor (x kf : ℝ) (hx : 0 < x) (hkf : 0 < kf) :
    4 * π / (x * kf) ^ 2 * kf / π ^ 2 = 4 / (π * kf) / x ^ 2 := by
  field_simp

/-- In the ring terms, the product of 1/n, the radial measure kf³x²/(2π²) and the factor x·kf²/(2π) from the frequency measure equals 12x³/(π³λ²), where λ = 4/(π·kf). -/
theorem ring_integration_measure_in_scaled_variables (x kf : ℝ) (hx : 0 < x) (hkf : 0 < kf) :
    3 * π ^ 2 / kf ^ 3 * kf ^ 3 * x ^ 2 / (2 * π ^ 2) * x * kf ^ 2 / (2 * π) = 12 * x ^ 3 / (π ^ 3 * (4 / (π * kf)) ^ 2) := by
  field_simp
  ring

end ParticleHoleSpectrumAndCorrelationEnergy
